import Mathlib

/-!
# Conductance and voltage profiles of counter-propagating edge channels

A two-dimensional conductor with an insulating interior joins two reflectionless contacts. Each of its two edges has length L and carries nd downstream and nu upstream channels. In the steady state and in linear response, the two groups of an edge exchange the current (e²/h)·g·(Vde − Vue) per unit length, with constant g. Here Vde and Vue are the downstream and upstream group voltages at the position s, counted along the downstream direction.

For unequal channel numbers, the two-terminal conductance in units of e²/h is (nd − nu)(nd + nu·y)/(nd − nu·y), with y = exp(−g·L·(1/nu − 1/nd)). The voltage profiles belong to an edge with equal channel numbers, nu in each direction, whose contact at s = 0 has voltage Va and whose contact at s = L has voltage 0.
-/

open Real

namespace ConductanceAndVoltageProfilesOfCounter

/-- The derivative of the two-terminal conductance, in units of e²/h, with respect to y is 2·nd·nu·(nd − nu)/(nd − nu·y)². -/
theorem deriv_conductance_wrt_y (nd nu y : ℝ) (hnd : 0 < nd) (hnu : 0 < nu) (hy : 0 < y) (hne : nd - nu * y ≠ 0)
    (hne1 : (nd - nu * y) ^ 2 ≠ 0) :
    deriv (fun y ↦ (nd - nu) * (nd + nu * y) / (nd - nu * y)) y = 2 * nd * nu * (nd - nu) / (nd - nu * y) ^ 2 := by
  have hder : HasDerivAt (fun y ↦ (nd - nu) * (nd + nu * y) / (nd - nu * y)) _ y :=
    ((((hasDerivAt_id' _).const_mul nu).const_add nd).const_mul (nd - nu)).fun_div (((hasDerivAt_id' _).const_mul nu).const_sub nd) hne
  rw [hder.deriv]
  ring

/-- For equal channel numbers, the given downstream voltage profile satisfies its balance equation: nu times its derivative with respect to s equals −g times the difference between the downstream and upstream voltages. -/
theorem downstream_voltage_satisfies_balance (nu g L s Va Vde Vue : ℝ) (hnu : 0 < nu) (hg : 0 < g) (hL : 0 < L) (hs : 0 < s)
    (hVa : 0 < Va) (eVde : Vde = Va * (1 + g * (L - s) / nu) / (1 + g * L / nu))
    (eVue : Vue = Va * (g * (L - s) / nu) / (1 + g * L / nu)) :
    nu * deriv (fun s ↦ Va * (1 + g * (L - s) / nu) / (1 + g * L / nu)) s = (-g) * (Vde - Vue) := by
  subst eVue eVde
  have hder : HasDerivAt (fun s ↦ Va * (1 + g * (L - s) / nu) / (1 + g * L / nu)) _ s :=
    ((((((hasDerivAt_id' _).const_sub L).const_mul g).div_const nu).const_add 1).const_mul Va).div_const (1 + g * L / nu)
  rw [hder.deriv]
  field_simp
  ring

/-- For equal channel numbers, the given upstream voltage profile satisfies its balance equation: nu times its derivative with respect to s equals −g times the difference between the downstream and upstream voltages. -/
theorem upstream_voltage_satisfies_balance (nu g L s Va Vde Vue : ℝ) (hnu : 0 < nu) (hg : 0 < g) (hL : 0 < L) (hs : 0 < s)
    (hVa : 0 < Va) (eVde : Vde = Va * (1 + g * (L - s) / nu) / (1 + g * L / nu))
    (eVue : Vue = Va * (g * (L - s) / nu) / (1 + g * L / nu)) :
    nu * deriv (fun s ↦ Va * (g * (L - s) / nu) / (1 + g * L / nu)) s = (-g) * (Vde - Vue) := by
  subst eVue eVde
  have hder : HasDerivAt (fun s ↦ Va * (g * (L - s) / nu) / (1 + g * L / nu)) _ s :=
    (((((hasDerivAt_id' _).const_sub L).const_mul g).div_const nu).const_mul Va).div_const (1 + g * L / nu)
  rw [hder.deriv]
  field_simp
  ring

end ConductanceAndVoltageProfilesOfCounter
